import Mathlib

/-!
# Gas-filled penny-shaped cracks: energy release rate and diffusion profile

A platelet is modelled as a penny-shaped crack of radius a, loaded by gas pressure p in an infinite, isotropic, linearly elastic solid. Em is the plane-strain modulus E/(1 − ν²), with Young's modulus E and Poisson ratio ν. Sneddon's solution, taken as given, yields the crack volume V = 16pa³/(3Em). At fixed pressure, the potential energy is the stored elastic energy pV/2 minus the work pV. Its decrease per unit of new crack area, 2πa da, is the energy release rate.

Dissolved hydrogen reaches the crack by quasi-stationary diffusion, so its concentration c obeys Laplace's equation. The variable sg is the oblate spheroidal coordinate σ, which is zero on the crack and grows outward. For c depending on σ alone, Laplace's equation reads d/dσ[(1 + σ²) dc/dσ] = 0.
-/

open Real

namespace GasFilledPennyShapedCracksEnergy

/-- At fixed pressure, the derivative of pV/2 with respect to the radius a, divided by 2πa, equals 4p²a/(π Em), where V = 16pa³/(3Em). This is the energy release rate of the crack. -/
theorem penny_crack_energy_release_rate (a p Em : ℝ) (ha : 0 < a) (hp : 0 < p) (hEm : 0 < Em) :
    deriv (fun a ↦ p * (16 * p * a ^ 3 / (3 * Em)) / 2) a / (2 * π * a) = 4 * p ^ 2 * a / (π * Em) := by
  have hder : HasDerivAt (fun a ↦ p * (16 * p * a ^ 3 / (3 * Em)) / 2) _ a :=
    (((((hasDerivAt_id' _).fun_pow 3).const_mul (16 * p)).div_const (3 * Em)).const_mul p).div_const 2
  rw [hder.deriv]
  field_simp
  ring

/-- For σ > 0, the profile arctan σ satisfies (1 + σ²) d(arctan σ)/dσ = 1. The bracketed quantity in the spheroidal Laplace equation is thus constant for this profile. -/
theorem arctan_profile_first_integral_eq_one (sg : ℝ) (hsg : 0 < sg) :
    (1 + sg ^ 2) * deriv (fun sg ↦ arctan sg) sg = 1 := by
  have hder : HasDerivAt (fun sg ↦ arctan sg) _ sg :=
    (hasDerivAt_id' _).arctan
  rw [hder.deriv]
  field_simp

end GasFilledPennyShapedCracksEnergy
